import Mathlib

/-!
# Warren–Averbach separation of size and strain: initial slope and fourth-cumulant errors

In Warren–Averbach analysis of diffraction lines (kinematical scattering, narrow lines), the cosine coefficient at Fourier length L is A = A_S⟨cos(2πgLε)⟩. Here A_S is the size coefficient, g the reflection's reciprocal plane spacing, and ε the strain averaged over L, with zero mean, variance v and fourth cumulant κ₄. Columns of cells have mean length ds. Truncated at fourth order, ln A = ln A_S − 2π²g²L²v + (2/3)π⁴g⁴L⁴κ₄; y stands in place of ln A_S.

Two orders, at g and g + q, share A_S and the strain distribution. The straight line through their values of ln A against g² estimates v (slope divided by −2π²L²) and ln A_S (intercept).

In theorems containing g, k is κ₄. In those containing x, k is the excess kurtosis κ₄/v², x is 2π²g²L²v at the lower order, and the higher order, at 2g, has 4x.
-/

open Real

namespace WarrenAverbachSeparationOfSizeAnd

/-- For a mean column length ds > 0, the size coefficient A_S(L) = (1 + L/ds)·exp(−2L/ds) has derivative −1/ds with respect to L at L = 0. -/
theorem size_coefficient_initial_slope (ds : ℝ) (hds : 0 < ds) :
    deriv (fun L ↦ (1 + L / ds) * exp ((-2) * L / ds)) 0 = (-1) / ds := by
  have hder : HasDerivAt (fun L ↦ (1 + L / ds) * exp ((-2) * L / ds)) _ 0 :=
    (((hasDerivAt_id' _).div_const ds).const_add 1).fun_mul (((hasDerivAt_id' _).const_mul (-2)).div_const ds).exp
  rw [hder.deriv]
  simp
  ring

/-- For a positive fourth cumulant k, the quartic term (2/3)π⁴g⁴L⁴k of ln A equals the excess kurtosis k/v² times (2π²g²L²v)²/6. -/
theorem quartic_term_via_excess_kurtosis (g L k v : ℝ) (hg : 0 < g) (hL : 0 < L) (hk : 0 < k) (hv : 0 < v) :
    2 / 3 * π ^ 4 * g ^ 4 * L ^ 4 * k = k / v ^ 2 * (2 * π ^ 2 * g ^ 2 * L ^ 2 * v) ^ 2 / 6 := by
  field_simp
  ring

/-- With ln A truncated at fourth order and a positive fourth cumulant k, the mean-square strain estimated from the orders at g and g + q equals v − π²L²(g² + (g + q)²)k/3. -/
theorem two_order_strain_estimate_with_fourth_cumulant (g L k q v : ℝ) (hg : 0 < g) (hL : 0 < L) (hk : 0 < k) (hq : 0 < q) (hv : 0 < v)
    (hne : 2 * π ^ 2 * L ^ 2 * ((g + q) ^ 2 - g ^ 2) ≠ 0) :
    ((-2) * π ^ 2 * g ^ 2 * L ^ 2 * v + 2 / 3 * π ^ 4 * g ^ 4 * L ^ 4 * k - ((-2) * π ^ 2 * (g + q) ^ 2 * L ^ 2 * v + 2 / 3 * π ^ 4 * (g + q) ^ 4 * L ^ 4 * k)) / (2 * π ^ 2 * L ^ 2 * ((g + q) ^ 2 - g ^ 2)) = v - π ^ 2 * L ^ 2 * (g ^ 2 + (g + q) ^ 2) * k / 3 := by
  grind

/-- Take the fourth-order expression for ln A with a positive constant y in place of ln A_S and a positive fourth cumulant k. The straight line in g² through its values at the orders g and g + q has intercept y − (2/3)π⁴L⁴g²(g + q)²k. -/
theorem two_order_intercept_with_fourth_cumulant (g L k y q v : ℝ) (hg : 0 < g) (hL : 0 < L) (hk : 0 < k) (hy : 0 < y) (hq : 0 < q)
    (hv : 0 < v) (hne : (g + q) ^ 2 - g ^ 2 ≠ 0) :
    ((g + q) ^ 2 * (y - 2 * π ^ 2 * g ^ 2 * L ^ 2 * v + 2 / 3 * π ^ 4 * g ^ 4 * L ^ 4 * k) - g ^ 2 * (y - 2 * π ^ 2 * (g + q) ^ 2 * L ^ 2 * v + 2 / 3 * π ^ 4 * (g + q) ^ 4 * L ^ 4 * k)) / ((g + q) ^ 2 - g ^ 2) = y - 2 / 3 * π ^ 4 * L ^ 4 * g ^ 2 * (g + q) ^ 2 * k := by
  field_simp
  ring

/-- With ln(A/A_S) truncated to −x + kx²/6 and a positive excess kurtosis k, the orders at g and 2g give a ratio of estimated to true mean-square strain of 1 − 5kx/6. -/
theorem strain_estimate_ratio_for_doubled_order (k x : ℝ) (hk : 0 < k) (hx : 0 < x) :
    ((-x) + k * x ^ 2 / 6 - ((-4) * x + k * (4 * x) ^ 2 / 6)) / (3 * x) = 1 - 5 * k * x / 6 := by
  field_simp
  ring

/-- With ln(A/A_S) truncated to −x + kx²/6 and a positive excess kurtosis k, the orders at g and 2g give an estimate of ln A_S whose error (estimate minus true value) is −2kx²/3. -/
theorem log_size_estimate_error_for_doubled_order (k x : ℝ) (hk : 0 < k) (hx : 0 < x) :
    (4 * ((-x) + k * x ^ 2 / 6) - ((-4) * x + k * (4 * x) ^ 2 / 6)) / 3 = (-2) * k * x ^ 2 / 3 := by
  ring

end WarrenAverbachSeparationOfSizeAnd
